import Mathlib

/-!
# Growth and dissolution of a porous stain film on silicon

A porous stain film on silicon grows at its inner front while its top dissolves at constant speed v. Reactant reaches the front by quasi-steady, one-dimensional diffusion through an outer liquid layer and the film, and reacts there at first order. Dissolving the top consumes none of this reactant.

A film of thickness x then thickens at the rate a/(x + b) − v. Here b is the film thickness whose diffusion resistance equals that of the outer layer and the front reaction together. The constant a is the effective diffusivity in the film times the bulk reactant concentration, divided by the moles of reactant consumed per unit volume of silicon swept by the front.

For growth from bare silicon, t is the time, q0 is the value of x + b at v = 0, and q1 is the coefficient of v in the expansion of x + b for small v at fixed t.
-/

open Real

namespace GrowthAndDissolutionOfAPorous

/-- At the film thickness a/v − b, the front advances as fast as the top dissolves, so the net growth rate is zero. -/
theorem growth_rate_zero_at_limiting_thickness (a b v : ℝ) (ha : 0 < a) (hb : 0 < b) (hv : 0 < v) (hne : a / v - b + b ≠ 0) :
    a / (a / v - b + b) - v = 0 := by
  grind

/-- The derivative of the net growth rate with respect to film thickness, taken at the thickness a/v − b, is −v²/a. -/
theorem growth_rate_slope_at_limiting_thickness (a b v : ℝ) (ha : 0 < a) (hb : 0 < b) (hv : 0 < v) (hne : a / v - b + b ≠ 0) :
    deriv (fun x ↦ a / (x + b) - v) (a / v - b) = (-v ^ 2) / a := by
  have hder : HasDerivAt (fun x ↦ a / (x + b) - v) _ (a / v - b) :=
    ((hasDerivAt_const _ a).fun_div ((hasDerivAt_id' _).add_const b) (by positivity)).sub_const v
  rw [hder.deriv]
  grind

/-- The coefficient q1 = −(q0³ − b³)/(3·a·q0), with q0 = √(b² + 2·a·t), satisfies the growth equation at first order in v: its time derivative is −a·q1/q0² − 1. -/
theorem slow_dissolution_correction_satisfies_first_order_equation (a b t q0 q1 : ℝ) (ha : 0 < a) (hb : 0 < b) (ht : 0 < t)
    (eq0 : q0 = √(b ^ 2 + 2 * a * t)) (eq1 : q1 = (-(q0 ^ 3 - b ^ 3)) / (3 * a * q0)) :
    deriv (fun t ↦ (-((√(b ^ 2 + 2 * a * t)) ^ 3 - b ^ 3)) / (3 * a * √(b ^ 2 + 2 * a * t))) t = (-a) * q1 / q0 ^ 2 - 1 := by
  subst eq1 eq0
  have hder : HasDerivAt (fun t ↦ (-((√(b ^ 2 + 2 * a * t)) ^ 3 - b ^ 3)) / (3 * a * √(b ^ 2 + 2 * a * t))) _ t :=
    ((((((hasDerivAt_id' _).const_mul (2 * a)).const_add (b ^ 2)).sqrt (by positivity)).fun_pow 3).sub_const (b ^ 3)).fun_neg.fun_div (((((hasDerivAt_id' _).const_mul (2 * a)).const_add (b ^ 2)).sqrt (by positivity)).const_mul (3 * a)) (by positivity)
  rw [hder.deriv]
  field_simp
  ring

end GrowthAndDissolutionOfAPorous
